import Mathlib

/-!
# Germanium fractions in cyclic SiGe oxidation etching

A flat SiGe surface is etched in cycles of oxidation and oxide removal. A mixed surface zone loses Si and Ge atoms in each cycle, is refilled from the bulk to a fixed number of atoms, and mixes again. The bulk has the uniform Ge fraction u. From a zone with Ge fraction s, one cycle removes p·(1 − s) Si atoms and q·s Ge atoms per unit area. Thus p is the number of atoms per area removed in one cycle from a pure Si zone, and q the number from a pure Ge zone; both are constants. The weighted mean dd = u·p + (1 − u)·q has the same unit. The steady Ge fraction of the zone, at which its composition no longer changes from cycle to cycle, is gg = u·p/dd.
-/

open Real

namespace GermaniumFractionsInCyclicSigeOxidation

/-- The steady Ge fraction of the zone minus the Ge fraction of the bulk equals u·(1 − u)·(p − q)/dd. -/
theorem steady_zone_ge_fraction_sub_bulk_fraction (p q u dd gg : ℝ) (hp : 0 < p) (hq : 0 < q) (hu : 0 < u) (hne : dd ≠ 0)
    (edd : dd = u * p + (1 - u) * q) (egg : gg = u * p / dd) :
    gg - u = u * (1 - u) * (p - q) / dd := by
  subst egg edd
  field_simp
  ring

/-- The Ge fraction of the material removed in a cycle minus that of the bulk equals dd·(s − gg) divided by the total number of atoms removed per area in that cycle. Here s − gg is the deviation of the zone's Ge fraction from its steady value before the removal. -/
theorem removed_ge_fraction_sub_bulk_fraction (p q u s dd gg : ℝ) (hp : 0 < p) (hq : 0 < q) (hu : 0 < u) (hs : 0 < s) (hne : dd ≠ 0)
    (hne1 : p * (1 - s) + q * s ≠ 0) (edd : dd = u * p + (1 - u) * q) (egg : gg = u * p / dd) :
    q * s / (p * (1 - s) + q * s) - u = dd * (s - gg) / (p * (1 - s) + q * s) := by
  subst egg edd
  grind

end GermaniumFractionsInCyclicSigeOxidation
